import Mathlib

/-!
# Hot-carrier spread with gate-length variation: first-order coefficients

At gate length L, the magnitude X of a pMOS transistor's hot-carrier threshold shift is a sum of independent exponential steps with constant mean h. Their number, independent of the steps, is Poisson with mean μ(L)/h, where μ(L) = μ₀·exp(−(L−L₀)/b), μ₀ is the nominal shift and b a decay length. Across devices, L is normal with mean L₀ and standard deviation s.

With u = s²/b², the mean shift is m = μ₀·exp(u/2) and the relative variance is R = Var(X)/m² = 2h/m + g, where g = exp(u)−1 is the gate-length term. These formulas are taken as given. The relative spread is r = √R.

With x = m/h, r = √(2h/m)·√(1+gx/2). With y = h/m, r = √(g+2y). With k = h/μ₀, R = 2k·exp(−u/2) + exp(u) − 1.
-/

open Real

namespace HotCarrierSpreadWithGateLength

/-- For g > 0, the factor √(1 + gx/2), which multiplies the defect-limit spread √(2h/m), has derivative g/4 with respect to x = m/h at x = 0. -/
theorem spread_correction_factor_slope_at_defect_limit (g : ℝ) (hg : 0 < g) :
    deriv (fun x ↦ √(1 + g * x / 2)) 0 = g / 4 := by
  have hder : HasDerivAt (fun x ↦ √(1 + g * x / 2)) _ 0 :=
    ((((hasDerivAt_id' _).const_mul g).div_const 2).const_add 1).sqrt (by positivity)
  rw [hder.deriv]
  simp
  ring

/-- For g > 0, the relative spread √(g + 2y) has derivative 1/√g with respect to y = h/m at y = 0. -/
theorem relative_spread_slope_at_length_floor (g : ℝ) (hg : 0 < g) :
    deriv (fun y ↦ √(g + 2 * y)) 0 = 1 / √g := by
  have hder : HasDerivAt (fun y ↦ √(g + 2 * y)) _ 0 :=
    (((hasDerivAt_id' _).const_mul 2).const_add g).sqrt (by positivity)
  rw [hder.deriv]
  ring

/-- At fixed k = h/μ₀ > 0, the relative variance 2k·exp(−u/2) + exp(u) − 1 has derivative 1 − k with respect to u = s²/b² at u = 0. -/
theorem relative_variance_slope_at_zero_length_spread (k : ℝ) (hk : 0 < k) :
    deriv (fun u ↦ 2 * k * exp ((-u) / 2) + exp u - 1) 0 = 1 - k := by
  have hder : HasDerivAt (fun u ↦ 2 * k * exp ((-u) / 2) + exp u - 1) _ 0 :=
    ((((hasDerivAt_id' _).fun_neg.div_const 2).exp.const_mul (2 * k)).fun_add (hasDerivAt_id' _).exp).sub_const 1
  rw [hder.deriv]
  simp
  ring

end HotCarrierSpreadWithGateLength
